import Mathlib

/-!
# Backscatter ratio from the clearing doses of ring exposures

In electron-beam lithography, a ring exposed at uniform dose clears the resist at its unexposed centre through scattered electrons alone. The deposited energy is modelled by two Gaussians, a forward one and a backscattered one of range β, with η the ratio of backscattered to forward energy. For a wide ring with negligible forward scattering at the centre, the clearing dose D of a ring with inner radius R obeys ln(D/E) = ln((1 + η)/η) + R²/β², where E is the clearing dose of a large pad. This is a straight line in R².

The intercept of this line at R² = 0 is x, so that η = 1/(exp x − 1). Two rings with inner radii R₁ and R₂ determine the line: p1 = R₁², s1 = R₂², l1 and l2 are the logarithms of their clearing doses, and l0 = ln E.
-/

open Real

namespace BackscatterRatioFromTheClearingDoses

/-- The derivative of the backscatter ratio η = 1/(exp x − 1) with respect to the intercept x is −η(1 + η). -/
theorem deriv_backscatter_ratio_wrt_intercept (x : ℝ) (hx : 0 < x) (hne : exp x - 1 ≠ 0) :
    deriv (fun x ↦ 1 / (exp x - 1)) x = (-(1 / (exp x - 1))) * (1 + 1 / (exp x - 1)) := by
  have hder : HasDerivAt (fun x ↦ 1 / (exp x - 1)) _ x :=
    (hasDerivAt_const _ 1).fun_div ((hasDerivAt_id' _).exp.sub_const 1) hne
  rw [hder.deriv]
  field_simp
  ring

/-- For the intercept calculated from two rings, the squares of its partial derivatives with respect to the three logarithmic doses l1, l2 and l0 add up to 1 + (R₁⁴ + R₂⁴)/(R₂² − R₁²)². -/
theorem sum_sq_derivs_of_two_ring_intercept (p1 s1 l0 l1 l2 : ℝ) (hp1 : 0 < p1) (hs1 : 0 < s1) (hne : s1 - p1 ≠ 0)
    (hne1 : (s1 - p1) ^ 2 ≠ 0) :
    (deriv (fun l1 ↦ l1 - p1 * (l2 - l1) / (s1 - p1) - l0) l1) ^ 2 + (deriv (fun l2 ↦ l1 - p1 * (l2 - l1) / (s1 - p1) - l0) l2) ^ 2 + (deriv (fun l0 ↦ l1 - p1 * (l2 - l1) / (s1 - p1) - l0) l0) ^ 2 = 1 + (p1 ^ 2 + s1 ^ 2) / (s1 - p1) ^ 2 := by
  have hder1 : HasDerivAt (fun l1 ↦ l1 - p1 * (l2 - l1) / (s1 - p1) - l0) _ l1 :=
    ((hasDerivAt_id' _).fun_sub ((((hasDerivAt_id' _).const_sub l2).const_mul p1).div_const (s1 - p1))).sub_const l0
  have hder2 : HasDerivAt (fun l2 ↦ l1 - p1 * (l2 - l1) / (s1 - p1) - l0) _ l2 :=
    (((((hasDerivAt_id' _).sub_const l1).const_mul p1).div_const (s1 - p1)).const_sub l1).sub_const l0
  have hder3 : HasDerivAt (fun l0 ↦ l1 - p1 * (l2 - l1) / (s1 - p1) - l0) _ l0 :=
    (hasDerivAt_id' _).const_sub (l1 - p1 * (l2 - l1) / (s1 - p1))
  rw [hder1.deriv, hder2.deriv, hder3.deriv]
  field_simp
  ring

end BackscatterRatioFromTheClearingDoses
